import Mathlib

/-!
# The q-state Potts chain: thermodynamics and correlations

A Potts chain has sites with one of q labels; a link between neighbours has energy −J for equal labels and 0 otherwise. Boltzmann's constant is 1. Taken as given for the infinite chain are the transfer-matrix eigenvalues λ₀ = exp(J/T)+q−1 and λ₁ = exp(J/T)−1, the free energy per site f = −T ln λ₀, and the equal-link fraction p = exp(J/T)/λ₀. Sites r links apart agree with probability w(r) = 1/q + (1−1/q)g(r), where g(r) = (λ₁/λ₀)^r is the correlation function.

Jc is J, Ts is T > 0, qs is q, and mq is q−2, assumed positive. y is exp(J/T). lamT and lamy are λ₀, pT and py are p, and fT is f. xy is λ₁/λ₀, x3 is this ratio for q = 3 (stacked close-packed layers), and z is a value of g(r), assumed positive.
-/

open Real

namespace TheQStatePottsChainThermodynamics

/-- The ratio λ₁/λ₀ of the transfer-matrix eigenvalues equals 1 − q/λ₀. -/
theorem eigenvalue_ratio_eq_one_sub_q_div_leading_eigenvalue (y mq qs lamy xy : ℝ) (hy : 0 < y) (hmq : 0 < mq) (hne : lamy ≠ 0) (eqs : qs = mq + 2)
    (elamy : lamy = y + qs - 1) (exy : xy = (y - 1) / lamy) :
    xy = 1 - qs / lamy := by
  subst exy elamy eqs
  field_simp
  ring

/-- The mean energy per site, f − T df/dT, equals −Jp. -/
theorem energy_per_site_eq_neg_coupling_mul_equal_link_fraction (mq Ts Jc qs lamT fT pT : ℝ) (hmq : 0 < mq) (hTs : 0 < Ts) (hne : lamT ≠ 0)
    (eqs : qs = mq + 2) (elamT : lamT = exp (Jc / Ts) + qs - 1) (efT : fT = (-Ts) * log lamT)
    (epT : pT = exp (Jc / Ts) / lamT) :
    fT - Ts * deriv (fun Ts ↦ (-Ts) * log (exp (Jc / Ts) + (mq + 2) - 1)) Ts = (-Jc) * pT := by
  subst epT efT elamT eqs
  have hder : HasDerivAt (fun Ts ↦ (-Ts) * log (exp (Jc / Ts) + (mq + 2) - 1)) _ Ts :=
    (hasDerivAt_id' _).fun_neg.fun_mul (((((hasDerivAt_const _ Jc).fun_div (hasDerivAt_id' _) (by positivity)).exp.add_const (mq + 2)).sub_const 1).log (by positivity))
  rw [hder.deriv]
  field_simp
  ring

/-- The entropy per site, −df/dT, equals ln λ₀ − (J/T)p. -/
theorem entropy_per_site_from_free_energy (mq Ts Jc qs lamT pT : ℝ) (hmq : 0 < mq) (hTs : 0 < Ts) (hne : lamT ≠ 0)
    (eqs : qs = mq + 2) (elamT : lamT = exp (Jc / Ts) + qs - 1)
    (epT : pT = exp (Jc / Ts) / lamT) :
    -deriv (fun Ts ↦ (-Ts) * log (exp (Jc / Ts) + (mq + 2) - 1)) Ts = log lamT - Jc / Ts * pT := by
  subst epT elamT eqs
  have hder : HasDerivAt (fun Ts ↦ (-Ts) * log (exp (Jc / Ts) + (mq + 2) - 1)) _ Ts :=
    (hasDerivAt_id' _).fun_neg.fun_mul (((((hasDerivAt_const _ Jc).fun_div (hasDerivAt_id' _) (by positivity)).exp.add_const (mq + 2)).sub_const 1).log (by positivity))
  rw [hder.deriv]
  field_simp
  ring

/-- The heat capacity per site, the derivative of the energy −Jp with respect to T, equals (J/T)² p(1 − p). -/
theorem heat_capacity_per_site_from_energy (mq Ts Jc qs lamT pT : ℝ) (hmq : 0 < mq) (hTs : 0 < Ts) (hne : lamT ≠ 0)
    (hne1 : exp (Jc / Ts) + (mq + 2) - 1 ≠ 0) (eqs : qs = mq + 2)
    (elamT : lamT = exp (Jc / Ts) + qs - 1) (epT : pT = exp (Jc / Ts) / lamT) :
    deriv (fun Ts ↦ (-Jc) * (exp (Jc / Ts) / (exp (Jc / Ts) + (mq + 2) - 1))) Ts = (Jc / Ts) ^ 2 * pT * (1 - pT) := by
  subst epT elamT eqs
  have hder : HasDerivAt (fun Ts ↦ (-Jc) * (exp (Jc / Ts) / (exp (Jc / Ts) + (mq + 2) - 1))) _ Ts :=
    (((hasDerivAt_const _ Jc).fun_div (hasDerivAt_id' _) (by positivity)).exp.fun_div ((((hasDerivAt_const _ Jc).fun_div (hasDerivAt_id' _) (by positivity)).exp.add_const (mq + 2)).sub_const 1) hne1).const_mul (-Jc)
  rw [hder.deriv]
  field_simp
  ring

/-- The expression w(1) = 1/q + (1 − 1/q)λ₁/λ₀ for the probability that neighbouring sites agree equals the fraction p of equal links. -/
theorem neighbour_agreement_eq_equal_link_fraction (y mq qs lamy py xy : ℝ) (hy : 0 < y) (hmq : 0 < mq) (hne : lamy ≠ 0) (eqs : qs = mq + 2)
    (elamy : lamy = y + qs - 1) (epy : py = y / lamy) (exy : xy = (y - 1) / lamy) :
    1 / qs + (1 - 1 / qs) * xy = py := by
  subst exy epy elamy eqs
  field_simp
  ring

/-- Applied to w = 1/q + (1 − 1/q)z with a positive correlation z, the recursion step w ↦ (1 − w)/(q − 1) of the antiferromagnetic ground states gives the same expression with z multiplied by −1/(q − 1). -/
theorem ground_state_recursion_scales_positive_correlation (z mq qs : ℝ) (hz : 0 < z) (hmq : 0 < mq) (hne : qs - 1 ≠ 0) (eqs : qs = mq + 2) :
    (1 - (1 / qs + (1 - 1 / qs) * z)) / (qs - 1) = 1 / qs + (1 - 1 / qs) * z * ((-1) / (qs - 1)) := by
  subst eqs
  field_simp
  ring

/-- For q = 3, the eigenvalue ratio exceeds −1/2 by 3/2 times the fraction of equal links, y/(y + 2). -/
theorem three_state_eigenvalue_ratio_offset_from_neg_half (y x3 : ℝ) (hy : 0 < y) (ex3 : x3 = (y - 1) / (y + 2)) :
    x3 + 1 / 2 = 3 / 2 * y / (y + 2) := by
  subst ex3
  field_simp
  ring

end TheQStatePottsChainThermodynamics
